import Mathlib

/-!
# Elastic energy of a film with c and a domains

A tetragonal film (lattice parameters a < c) of c and a domains is locked to a thick substrate of effective in-plane parameter b. Film and substrate share isotropic elasticity: Young's modulus Ey, Poisson's ratio nu, shear modulus G. The misfits ea = (b − a)/b and ec = (b − c)/b are both taken positive. The variable f stands for the volume fraction of c domains, but is not confined to values up to 1 or, in the energy density, to positive ones; fs is a particular value of it. The mean elastic energy density is Ey/(2(1 − nu²))·(f·ea + (1 − f)·ec + nu·ea)² + Ey·ea²/2.

The domain pattern has period D and s = ea − ec > 0. Its n-th harmonic has displacement amplitude qn (up to sign) along each of x (in-plane) and z (normal). Per interface area, each component costs G·k·qn²/(8(1 − nu)), with k = 2πn/D.
-/

open Real

namespace ElasticEnergyOfAFilmWith

/-- The derivative of the mean elastic energy density with respect to f is zero at fs = 1 − (1 + nu)·ea/(ea − ec). -/
theorem energy_density_stationary_at_fs (nu Ey ea ec fs : ℝ) (hnu : 0 < nu) (hEy : 0 < Ey) (hea : 0 < ea) (hec : 0 < ec)
    (hne : ea - ec ≠ 0) (hne1 : 2 * (1 - nu ^ 2) ≠ 0)
    (efs : fs = 1 - (1 + nu) * ea / (ea - ec)) :
    deriv (fun f ↦ Ey / (2 * (1 - nu ^ 2)) * (f * ea + (1 - f) * ec + nu * ea) ^ 2 + Ey * ea ^ 2 / 2) fs = 0 := by
  subst efs
  have hder : HasDerivAt (fun f ↦ Ey / (2 * (1 - nu ^ 2)) * (f * ea + (1 - f) * ec + nu * ea) ^ 2 + Ey * ea ^ 2 / 2) _ (1 - (1 + nu) * ea / (ea - ec)) :=
    ((((((hasDerivAt_id' _).mul_const ea).fun_add (((hasDerivAt_id' _).const_sub 1).mul_const ec)).add_const (nu * ea)).fun_pow 2).const_mul (Ey / (2 * (1 - nu ^ 2)))).add_const (Ey * ea ^ 2 / 2)
  rw [hder.deriv]
  field_simp
  ring

/-- At f = fs = 1 − (1 + nu)·ea/(ea − ec), the mean elastic energy density equals Ey·ea²/2. -/
theorem energy_density_at_fs (nu Ey ea ec fs : ℝ) (hnu : 0 < nu) (hEy : 0 < Ey) (hea : 0 < ea) (hec : 0 < ec)
    (hne : ea - ec ≠ 0) (hne1 : 2 * (1 - nu ^ 2) ≠ 0)
    (efs : fs = 1 - (1 + nu) * ea / (ea - ec)) :
    Ey / (2 * (1 - nu ^ 2)) * (fs * ea + (1 - fs) * ec + nu * ea) ^ 2 + Ey * ea ^ 2 / 2 = Ey * ea ^ 2 / 2 := by
  subst efs
  field_simp
  ring

/-- For a film of c domains alone (f = 1), the mean elastic energy density equals Ey·ea²/(1 − nu). -/
theorem energy_density_of_pure_c_film (nu Ey ea ec : ℝ) (hnu : 0 < nu) (hEy : 0 < Ey) (hea : 0 < ea) (hec : 0 < ec)
    (hne : 2 * (1 - nu ^ 2) ≠ 0) (hne1 : 1 - nu ≠ 0) :
    Ey / (2 * (1 - nu ^ 2)) * (1 * ea + (1 - 1) * ec + nu * ea) ^ 2 + Ey * ea ^ 2 / 2 = Ey * ea ^ 2 / (1 - nu) := by
  grind

/-- With qn = s·D·sin(πnf)/(π²n²), the two displacement components of the n-th harmonic together cost the energy G·s²·D·sin²(πnf)/(2π³(1 − nu)·n³) per interface area. -/
theorem interface_energy_of_nth_harmonic (G nu f n D s qn : ℝ) (hG : 0 < G) (hnu : 0 < nu) (hf : 0 < f) (hn : 0 < n) (hD : 0 < D)
    (hs : 0 < s) (hne : 8 * (1 - nu) ≠ 0) (hne1 : 2 * π ^ 3 * (1 - nu) * n ^ 3 ≠ 0)
    (eqn : qn = s * D * sin (π * n * f) / (π ^ 2 * n ^ 2)) :
    2 * G * (2 * π * n / D) * qn ^ 2 / (8 * (1 - nu)) = G * s ^ 2 * D * (sin (π * n * f)) ^ 2 / (2 * π ^ 3 * (1 - nu) * n ^ 3) := by
  subst eqn
  field_simp
  ring

end ElasticEnergyOfAFilmWith
